import Mathlib

/-!
# Sheet current and end resistance of a planar metal contact

Current enters a resistive sheet under a metal contact at x = 0 and passes into the metal along the contact. The metal is an equipotential, the interface is uniform and ohmic, and the current is uniform across the width. The contact has length s along the current and width w; k is the sheet resistance under the metal and r the specific contact resistivity. The sheet potential relative to the metal, divided by the entering current, is taken as √(k·r)/w · cosh((s − x)/√(r/k)) / sinh(s/√(r/k)). The sheet current is −w/k times the derivative of the potential with respect to x.

The end resistance is the sheet potential at x = s divided by the entering current. With u = s/√(r/k), the contact length over the transfer length, its leading form is r/(w·s) for short contacts and 2·√(k·r)/w · exp(−u) for long ones.
-/

open Real

namespace SheetCurrentAndEndResistanceOf

/-- For the given potential profile, the current in the sheet is zero at the far edge of the contact, x = s. -/
theorem sheet_current_zero_at_far_edge (s k r w : ℝ) (hs : 0 < s) (hk : 0 < k) (hr : 0 < r) (hw : 0 < w) :
    (-w) / k * deriv (fun x ↦ √(k * r) / w * cosh ((s - x) / √(r / k)) / sinh (s / √(r / k))) s = 0 := by
  have hder : HasDerivAt (fun x ↦ √(k * r) / w * cosh ((s - x) / √(r / k)) / sinh (s / √(r / k))) _ s :=
    ((((hasDerivAt_id' _).const_sub s).div_const (√(r / k))).cosh.const_mul (√(k * r) / w)).div_const (sinh (s / √(r / k)))
  rw [hder.deriv]
  norm_num

/-- The ratio of the long-contact form of the end resistance to the short-contact form, 2u·exp(−u), has the derivative 2(1 − u)·exp(−u) with respect to u. -/
theorem deriv_long_to_short_end_resistance_ratio (u : ℝ) (hu : 0 < u) :
    deriv (fun u ↦ 2 * u * exp (-u)) u = 2 * (1 - u) * exp (-u) := by
  have hder : HasDerivAt (fun u ↦ 2 * u * exp (-u)) _ u :=
    ((hasDerivAt_id' _).const_mul 2).fun_mul (hasDerivAt_id' _).fun_neg.exp
  rw [hder.deriv]
  ring

end SheetCurrentAndEndResistanceOf
